import Mathlib

/-!
# Unrestricted Hartree–Fock energy of two electrons in two equivalent dangling bonds

Two electrons occupy two equivalent dangling bonds with real orthonormal orbitals A, B. In unrestricted Hartree–Fock (UHF) theory the two spins occupy cosθ·φ₁ ± sinθ·φ₂, where φ₁,₂ = (A±B)/√2; θ = 0 is the restricted (RHF) solution. The one-electron energies of φ₁, φ₂ are h11, h22, their Coulomb integrals J11, J22, J12, and their exchange integral K12. Ex is the UHF energy, whose expression in xx = sin²θ is taken as given. Define Dq = J11+J22−2·J12+4·K12 and lam = ε₂−ε₁−J12−K12, with RHF orbital energies ε₁ = h11+J11 and ε₂ = h22+2·J12−K12.

In the site model, the site energies are zero, the hopping element is −ts, Us is the on-site repulsion, Vs the intersite repulsion, and Ws = Us−Vs. Its integrals are taken as given: h11 = −ts, h22 = ts, every Coulomb integral equals Js = (Us+Vs)/2, and the exchange integral is Ks = Ws/2.
-/

open Real

namespace UnrestrictedHartreeFockEnergyOfTwo

/-- The UHF energy equals the RHF energy 2·h11 + J11 plus 2·lam·xx + Dq·xx², where xx = sin²θ. -/
theorem uhf_energy_quadratic_in_sin_sq_theta (h11 h22 J11 J22 J12 K12 xx Dq Ex lam : ℝ) (hh11 : 0 < h11) (hh22 : 0 < h22)
    (hJ11 : 0 < J11) (hJ22 : 0 < J22) (hJ12 : 0 < J12) (hK12 : 0 < K12) (hxx : 0 < xx)
    (eDq : Dq = J11 + J22 - 2 * J12 + 4 * K12)
    (eEx : Ex = 2 * (1 - xx) * h11 + 2 * xx * h22 + (1 - xx) ^ 2 * J11 + xx ^ 2 * J22 + 2 * xx * (1 - xx) * (J12 - 2 * K12))
    (elam : lam = h22 + 2 * J12 - K12 - (h11 + J11) - J12 - K12) :
    Ex = 2 * h11 + J11 + 2 * lam * xx + Dq * xx ^ 2 := by
  subst elam eEx eDq
  ring

/-- For nonzero Dq, the quantity 1 + lam/Dq, which is cos²θ at xx = −lam/Dq, equals (h22 − h11 + J22 − J12 + 2·K12)/Dq. -/
theorem cos_sq_theta_in_terms_of_orbital_integrals (h11 h22 J11 J22 J12 K12 Dq lam : ℝ) (hh11 : 0 < h11) (hh22 : 0 < h22) (hJ11 : 0 < J11)
    (hJ22 : 0 < J22) (hJ12 : 0 < J12) (hK12 : 0 < K12) (hne : Dq ≠ 0)
    (eDq : Dq = J11 + J22 - 2 * J12 + 4 * K12)
    (elam : lam = h22 + 2 * J12 - K12 - (h11 + J11) - J12 - K12) :
    1 + lam / Dq = (h22 - h11 + J22 - J12 + 2 * K12) / Dq := by
  subst elam eDq
  grind

/-- With the site-model integrals, lam = ε₂ − ε₁ − J12 − K12 equals 2·ts − (Us − Vs). -/
theorem site_model_lam_eq_twice_hopping_minus_repulsion_difference (ts Us Vs Js Ks : ℝ) (hts : 0 < ts) (hUs : 0 < Us) (hVs : 0 < Vs)
    (eJs : Js = (Us + Vs) / 2) (eKs : Ks = (Us - Vs) / 2) :
    ts + 2 * Js - Ks - ((-ts) + Js) - Js - Ks = 2 * ts - (Us - Vs) := by
  subst eKs eJs
  ring

/-- With the site-model integrals, the coefficient Dq of xx² in the UHF energy equals 2·(Us − Vs), twice the difference between the on-site and intersite repulsions. -/
theorem site_model_quadratic_coefficient_eq_twice_repulsion_difference (Us Vs Js Ks : ℝ) (hUs : 0 < Us) (hVs : 0 < Vs) (eJs : Js = (Us + Vs) / 2)
    (eKs : Ks = (Us - Vs) / 2) :
    Js + Js - 2 * Js + 4 * Ks = 2 * (Us - Vs) := by
  subst eKs eJs
  ring

/-- The site-model UHF energy expression, evaluated at xx = (1 − 2·ts/Ws)/2, the value of −lam/Dq in this model, equals Vs − 2·ts²/Ws. -/
theorem site_model_energy_at_broken_symmetry_value (ts Vs Ws : ℝ) (hts : 0 < ts) (hVs : 0 < Vs) (hWs : 0 < Ws) :
    2 * (1 - (1 - 2 * ts / Ws) / 2) * (-ts) + 2 * ((1 - 2 * ts / Ws) / 2) * ts + (1 - (1 - 2 * ts / Ws) / 2) ^ 2 * (Vs + Ws / 2) + ((1 - 2 * ts / Ws) / 2) ^ 2 * (Vs + Ws / 2) + 2 * ((1 - 2 * ts / Ws) / 2) * (1 - (1 - 2 * ts / Ws) / 2) * (Vs + Ws / 2 - 2 * (Ws / 2)) = Vs - 2 * ts ^ 2 / Ws := by
  field_simp
  ring

end UnrestrictedHartreeFockEnergyOfTwo
